import Mathlib

/-!
# Reaction order and transport weight in mixed-control etching of a rotating disc

A rotating disc is etched by one reactant with bulk concentration c and surface concentration cₛ. The surface reaction is irreversible, of order n > 0. In the steady state the etch rate is R = βk cₛⁿ = βkₘ(c − cₛ), where the constant β converts flux into etch rate, and the rate constant k and mass-transfer coefficient kₘ are independent of c. Levich's law gives kₘ ∝ ω^(1/2) for angular speed ω.

In the theorems, t = 1 − cₛ/c is the etch rate divided by its diffusion limit βkₘc, Ds = 1 − t + n·t, and ws = n·t/Ds is the transport weight. Differentiating the steady-state balance gives the apparent order ∂ln R/∂ln c = n/Ds and the rotation exponent ∂ln R/∂ln ω = ws/2. These slopes are taken as given; the theorems are algebraic identities among n, t, Ds and ws.
-/

open Real

namespace ReactionOrderAndTransportWeightIn

/-- For n > 0, t > 0, Ds ≠ 0 and ws ≠ 1, the apparent order n/Ds and the transport weight ws give back the order of the surface reaction as (n/Ds − ws)/(1 − ws) = n. -/
theorem reaction_order_from_apparent_order_and_transport_weight (n t Ds ws : ℝ) (hn : 0 < n) (ht : 0 < t) (hne : Ds ≠ 0) (hne1 : 1 - ws ≠ 0)
    (eDs : Ds = 1 - t + n * t) (ews : ws = n * t / Ds) :
    (n / Ds - ws) / (1 - ws) = n := by
  subst ews eDs
  grind

/-- For n > 0, t > 0 and Ds ≠ 0, the transport weight ws minus the fraction t of the diffusion-limited rate equals −(1 − n)·t·(1 − t)/Ds. -/
theorem transport_weight_minus_fraction_of_diffusion_limit (n t Ds ws : ℝ) (hn : 0 < n) (ht : 0 < t) (hne : Ds ≠ 0) (eDs : Ds = 1 - t + n * t)
    (ews : ws = n * t / Ds) :
    ws - t = (-(1 - n)) * t * (1 - t) / Ds := by
  subst ews eDs
  field_simp
  ring

end ReactionOrderAndTransportWeightIn
